import Mathlib

/-!
# Elastic energy exchange between electrons and a warm gas

Electrons exchange energy with the atoms of a warm gas through binary elastic collisions at non-relativistic speeds. An electron has mass m and velocity v = (v1, v2, v3), an atom has mass M and velocity u = (u1, u2, u3). The relative velocity is v − u, and the centre-of-mass velocity is (m v + M u)/(m + M).

For the relaxation in time, the plasma is uniform, with no field, no other collisions and no particle sources or losses. Both species are Maxwellian without drift, and the gas temperature b and the momentum-transfer frequency ν are constant. Here t is the time, d is the initial electron temperature minus b, taken as positive, and q = (m + M)²/(2 m M ν) is the relaxation time. The electron temperature at time t is b + d·exp(−t/q).
-/

open Real

namespace ElasticEnergyExchangeBetweenElectronsAnd

/-- The scalar product of the centre-of-mass velocity and the relative velocity equals (m v² − M u² + (M − m) v·u)/(m + M). -/
theorem center_of_mass_velocity_dot_relative_velocity (m M v1 v2 v3 u1 u2 u3 : ℝ) (hm : 0 < m) (hM : 0 < M) :
    ((m * v1 + M * u1) * (v1 - u1) + (m * v2 + M * u2) * (v2 - u2) + (m * v3 + M * u3) * (v3 - u3)) / (m + M) = (m * (v1 ^ 2 + v2 ^ 2 + v3 ^ 2) - M * (u1 ^ 2 + u2 ^ 2 + u3 ^ 2) + (M - m) * (v1 * u1 + v2 * u2 + v3 * u3)) / (m + M) := by
  ring

/-- The time derivative of the electron temperature b + d·exp(−t/q) equals minus its excess over the gas temperature, divided by the relaxation time. -/
theorem exponential_electron_temperature_satisfies_relaxation_equation (q b t d : ℝ) (hq : 0 < q) (hb : 0 < b) (ht : 0 < t) (hd : 0 < d) :
    deriv (fun t ↦ b + d * exp ((-t) / q)) t = (-(b + d * exp ((-t) / q) - b)) / q := by
  have hder : HasDerivAt (fun t ↦ b + d * exp ((-t) / q)) _ t :=
    (((hasDerivAt_id' _).fun_neg.div_const q).exp.const_mul d).const_add b
  rw [hder.deriv]
  ring

end ElasticEnergyExchangeBetweenElectronsAnd
